import Mathlib

/-!
# Quadratic thermal conductivity of a glass with tunnelling two-level systems

Phonons carry the heat in an isotropic glass and are scattered only by resonant absorption and emission at independent two-level defects, with golden-rule rates. Defects with asymmetry Δ ≥ 0 and tunnelling energy Δ₀ have number density Ps·dΔ·dΔ₀/Δ₀. Weighted by Δ₀²/E², where E = √(Δ² + Δ₀²), their density per volume and splitting E is the constant Ps.

The glass has mass density rr, volume Vs and temperature Ts; hb is the reduced Planck constant and kb Boltzmann's constant. A phonon branch has sound speed vv and root-mean-square coupling gg (half the asymmetry change per unit strain). A phonon has angular frequency om and reduced frequency x = om/ω_T, where ω_T = kb·Ts/hb. Its mean free path is Λ/(x·tanh(x/2)), with Λ = rr·vv³/(π·Ps·gg²·ω_T). The heat current's spectral weight is wfun = x³·cosh(x/2)/(4·sinh³(x/2)); its integral over x > 0 is taken as given, π². All variables are positive.
-/

open Real

namespace QuadraticThermalConductivityOfAGlass

/-- The product of the golden-rule factor 2π/hb, the squared coupling gg², the squared wave number (om/vv)², the squared zero-point amplitude hb/(2·rr·Vs·om) and the weighted number of defects per unit energy Vs·Ps equals π·Ps·gg²·om/(rr·vv²). -/
theorem golden_rule_rate_summed_over_defects (om hb rr vv gg Ps Vs : ℝ) (hom : 0 < om) (hhb : 0 < hb) (hrr : 0 < rr) (hvv : 0 < vv)
    (hgg : 0 < gg) (hPs : 0 < Ps) (hVs : 0 < Vs) :
    2 * π / hb * gg ^ 2 * (om / vv) ^ 2 * hb / (2 * rr * Vs * om) * Vs * Ps = π * Ps * gg ^ 2 * om / (rr * vv ^ 2) := by
  field_simp

/-- For x > 0, the spectral heat capacity factor x⁴/(4·sinh²(x/2)) times the mean free path factor 1/(x·tanh(x/2)) equals the spectral weight wfun. -/
theorem heat_capacity_times_path_factor_eq_spectral_weight (x wfun : ℝ) (hx : 0 < x)
    (ewfun : wfun = x ^ 3 * cosh (x / 2) / (4 * (sinh (x / 2)) ^ 3)) :
    x ^ 4 / (4 * (sinh (x / 2)) ^ 2) / (x * tanh (x / 2)) = wfun := by
  subst ewfun
  rw [Real.tanh_eq_sinh_div_cosh]
  field_simp

/-- The prefactor kb·ω_T³·Λ/(6π²·vv²) of one branch's thermal conductivity, multiplied by the value π² of the spectral integral, equals rr·kb³·Ts²·vv/(6π·hb²·Ps·gg²), which is quadratic in the temperature. -/
theorem branch_conductivity_expression_quadratic_in_temperature (hb kb Ts rr vv gg Ps : ℝ) (hhb : 0 < hb) (hkb : 0 < kb) (hTs : 0 < Ts) (hrr : 0 < rr)
    (hvv : 0 < vv) (hgg : 0 < gg) (hPs : 0 < Ps) :
    kb * (kb * Ts / hb) ^ 3 / (6 * π ^ 2 * vv ^ 2) * rr * vv ^ 3 / (π * Ps * gg ^ 2 * (kb * Ts / hb)) * π ^ 2 = rr * kb ^ 3 * Ts ^ 2 * vv / (6 * π * hb ^ 2 * Ps * gg ^ 2) := by
  field_simp

end QuadraticThermalConductivityOfAGlass
